import Mathlib

/-!
# One-dimensional Bose gas with contact repulsion: the Yang–Yang kernel and strong coupling

Identical spinless bosons of mass m move on a line with the repulsive pair interaction (ħ²c/m)δ(x). The coupling c > 0, an inverse length, is written cc, and u is the difference of two wave numbers. The Bethe equations contain the phase θ(u) = 2 arctan(u/c). Ker is the kernel K(u) = 2c/(2π(c² + u²)) of the Yang–Yang equation, which determines the pressure. The hypotheses hne and hne1 say that denominators are nonzero.

The density n > 0 is written nn, and w = 1/γ = n/c is the inverse dimensionless coupling. At strong coupling the pressure is, up to terms of order w³, that of the ideal spinless Fermi gas at the rescaled density n/(1 + 2w). At zero temperature the Fermi pressure, π²ħ²n³/(3m), is proportional to the cube of the density. These facts about the pressure are taken as premises.
-/

open Real

namespace OneDimensionalBoseGasWithContact

/-- The derivative of the phase θ(u) = 2 arctan(u/c) with respect to u, divided by 2π, equals the kernel K(u). -/
theorem phase_derivative_div_two_pi_eq_kernel (u cc Ker : ℝ) (hcc : 0 < cc) (hne : 2 * π * (cc ^ 2 + u ^ 2) ≠ 0)
    (eKer : Ker = 2 * cc / (2 * π * (cc ^ 2 + u ^ 2))) :
    deriv (fun u ↦ 2 * arctan (u / cc)) u / (2 * π) = Ker := by
  subst eKer
  have hder : HasDerivAt (fun u ↦ 2 * arctan (u / cc)) _ u :=
    ((hasDerivAt_id' _).div_const cc).arctan.const_mul 2
  rw [hder.deriv]
  field_simp

/-- The kernel K(u) equals the constant 1/(πc) minus the remainder u²/(πc(c² + u²)). -/
theorem kernel_eq_constant_sub_remainder (u cc Ker : ℝ) (hcc : 0 < cc) (hne : 2 * π * (cc ^ 2 + u ^ 2) ≠ 0)
    (hne1 : π * cc * (cc ^ 2 + u ^ 2) ≠ 0) (eKer : Ker = 2 * cc / (2 * π * (cc ^ 2 + u ^ 2))) :
    Ker = 1 / (π * cc) - u ^ 2 / (π * cc * (cc ^ 2 + u ^ 2)) := by
  subst eKer
  field_simp
  ring

/-- At fixed n, the derivative of (n/(1 + 2w))³ with respect to w at w = 0, divided by n³, is −6. This is the coefficient of 1/γ in the relative change of the zero-temperature Fermi pressure when the density is rescaled to n/(1 + 2/γ). -/
theorem rescaled_density_cubed_relative_slope_eq_neg_six (nn : ℝ) (hnn : 0 < nn) :
    deriv (fun w ↦ (nn / (1 + 2 * w)) ^ 3) 0 / nn ^ 3 = -6 := by
  have hder : HasDerivAt (fun w ↦ (nn / (1 + 2 * w)) ^ 3) _ 0 :=
    ((hasDerivAt_const _ nn).fun_div (((hasDerivAt_id' _).const_mul 2).const_add 1) (by positivity)).fun_pow 3
  rw [hder.deriv]
  field_simp
  ring

end OneDimensionalBoseGasWithContact
